import Mathlib

/-!
# The Husimi parameter of a frequency-driven quantum oscillator

An isolated quantum harmonic oscillator starts in a thermal state. Its angular frequency ω(t) is driven from wa = ω(0) > 0 to wb = ω(τ) > 0. The mean work depends on the course of the drive through the Husimi parameter Q*.

Let X(t) and Y(t) be the real solutions of d²f/dt² + ω(t)²f = 0 with X = 0, dX/dt = 1 and Y = 1, dY/dt = 0 at t = 0. Xs and Ys are their values at t = τ, and Xd and Yd are dX/dt and dY/dt there. Qgen is the Husimi parameter, defined as

Q* = [wa²(Xd² + wb²·Xs²) + Yd² + wb²·Ys²]/(2·wa·wb).

Wron is the Wronskian Xd·Ys − Xs·Yd, which equals 1 for these solutions. In a sudden jump (τ → 0 with ω bounded), X, Y and their time derivatives keep their initial values.
-/

open Real

namespace TheHusimiParameterOfAFrequency

/-- The Husimi parameter minus the Wronskian equals the sum of squares (wb·Ys − wa·Xd)² + (wa·wb·Xs + Yd)², divided by 2·wa·wb. -/
theorem husimi_sub_wronskian_eq_sum_of_squares (Xs Xd Ys Yd wa wb Qgen Wron : ℝ) (hwa : 0 < wa) (hwb : 0 < wb)
    (eQgen : Qgen = (wa ^ 2 * (Xd ^ 2 + wb ^ 2 * Xs ^ 2) + Yd ^ 2 + wb ^ 2 * Ys ^ 2) / (2 * wa * wb))
    (eWron : Wron = Xd * Ys - Xs * Yd) :
    Qgen - Wron = ((wb * Ys - wa * Xd) ^ 2 + (wa * wb * Xs + Yd) ^ 2) / (2 * wa * wb) := by
  subst eWron eQgen
  field_simp
  ring

/-- At the sudden-jump values Xs = 0, Xd = 1, Ys = 1 and Yd = 0, the expression for the Husimi parameter equals (wa² + wb²)/(2·wa·wb). -/
theorem husimi_at_sudden_jump_values (wa wb : ℝ) (hwa : 0 < wa) (hwb : 0 < wb) :
    (wa ^ 2 * (1 ^ 2 + wb ^ 2 * 0 ^ 2) + 0 ^ 2 + wb ^ 2 * 1 ^ 2) / (2 * wa * wb) = (wa ^ 2 + wb ^ 2) / (2 * wa * wb) := by
  ring

end TheHusimiParameterOfAFrequency
